import Mathlib

/-!
# Sliding friction of an elastic pillar in an elastic hole

An elastic pillar is pulled at its base out of a round hole in a wide elastic body. Both materials are isotropic and linearly elastic, the whole side wall slips with Coulomb friction, the tip carries no load, and the wall at each depth responds only to the pressure there.

In the first theorem, p is the wall pressure, a the hole radius, Gs the shear modulus of the surrounding body and r the distance from the axis. In the second, p is the wall pressure at zero axial stress, m the friction coefficient, n the pillar's Poisson ratio, D its diameter, z the distance from the tip and sz the axial stress at z, positive in tension.

The number k is the hole's fractional widening divided by the pillar's fractional lateral contraction, under equal pressure without axial stress. For pillar height h, y = 4·m·n·h/((1 − n)·D).
-/

open Real

namespace SlidingFrictionOfAnElasticPillar

/-- For the radial displacement p·a²/(2·Gs·r) in the surrounding body, the radial stress, 2·Gs times the derivative of the displacement with respect to r, equals −p at the hole wall r = a. -/
theorem radial_stress_at_hole_wall (a p Gs : ℝ) (ha : 0 < a) (hp : 0 < p) (hGs : 0 < Gs) :
    2 * Gs * deriv (fun r ↦ p * a ^ 2 / (2 * Gs * r)) a = -p := by
  have hder : HasDerivAt (fun r ↦ p * a ^ 2 / (2 * Gs * r)) _ a :=
    (hasDerivAt_const _ (p * a ^ 2)).fun_div ((hasDerivAt_id' _).const_mul (2 * Gs)) (by positivity)
  rw [hder.deriv]
  field_simp
  ring

/-- The axial stress profile sz satisfies the friction balance: its derivative with respect to z is 4·m/D times the local wall pressure p − n·sz/((1 − n)·(1 + k)). -/
theorem axial_stress_satisfies_friction_balance (p m z D k n sz : ℝ) (hp : 0 < p) (hm : 0 < m) (hz : 0 < z) (hD : 0 < D) (hk : 0 < k)
    (hn : 0 < n) (hne : (1 - n) * (1 + k) * D ≠ 0) (hne1 : (1 - n) * (1 + k) ≠ 0)
    (esz : sz = p * (1 - n) / n * (1 + k) * (1 - exp ((-4) * m * n * z / ((1 - n) * (1 + k) * D)))) :
    deriv (fun z ↦ p * (1 - n) / n * (1 + k) * (1 - exp ((-4) * m * n * z / ((1 - n) * (1 + k) * D)))) z = 4 * m / D * (p - n * sz / ((1 - n) * (1 + k))) := by
  subst esz
  have hder : HasDerivAt (fun z ↦ p * (1 - n) / n * (1 + k) * (1 - exp ((-4) * m * n * z / ((1 - n) * (1 + k) * D)))) _ z :=
    ((((hasDerivAt_id' _).const_mul ((-4) * m * n)).div_const ((1 - n) * (1 + k) * D)).exp.const_sub 1).const_mul (p * (1 - n) / n * (1 + k))
  rw [hder.deriv]
  grind

/-- The base stress divided by p·(1 − n)/n is (1 + k)·(1 − exp(−y/(1 + k))). Its derivative with respect to the wall-to-pillar compliance ratio k, at fixed y, is 1 − (1 + y/(1 + k))·exp(−y/(1 + k)). -/
theorem deriv_base_stress_factor_wrt_compliance_ratio (k y : ℝ) (hk : 0 < k) (hy : 0 < y) :
    deriv (fun k ↦ (1 + k) * (1 - exp ((-y) / (1 + k)))) k = 1 - (1 + y / (1 + k)) * exp ((-y) / (1 + k)) := by
  have hder : HasDerivAt (fun k ↦ (1 + k) * (1 - exp ((-y) / (1 + k)))) _ k :=
    ((hasDerivAt_id' _).const_add 1).fun_mul (((hasDerivAt_const _ (-y)).fun_div ((hasDerivAt_id' _).const_add 1) (by positivity)).exp.const_sub 1)
  rw [hder.deriv]
  field_simp
  ring

end SlidingFrictionOfAnElasticPillar
